import Mathlib

/-!
# Elastic energy and stress-free bending of a graded SiGe film

A (001) silicon–germanium film, released from its wafer, is treated in linear elasticity with x, y and z along the cube axes and z as the height above the film's lower face. A11 and A12 are the cubic elastic constants C₁₁ and C₁₂. The elastic strain is ee along both x and y and ez along z, with energy density (A11 + A12)·ee² + 2·A12·ee·ez + A11·ez²/2.

For a linear grading, the stress-free strain is al + be·z, the same in all directions: al is its value at z = 0 and be its derivative with respect to z. The displacements considered are u_x = x·(al + be·z), u_y = y·(al + be·z) and u_z = al·z + be·(z² − x² − y²)/2. A11, A12, ee, al, be, x, y and z are taken as positive.
-/

open Real

namespace ElasticEnergyAndStressFreeBending

/-- At fixed in-plane elastic strain ee, the derivative of the elastic energy density with respect to the normal elastic strain ez is zero at ez = −2·A12·ee/A11. -/
theorem energy_density_stationary_in_normal_strain (A11 A12 ee : ℝ) (hA11 : 0 < A11) (hA12 : 0 < A12) (hee : 0 < ee) :
    deriv (fun ez ↦ (A11 + A12) * ee ^ 2 + 2 * A12 * ee * ez + A11 * ez ^ 2 / 2) ((-2) * A12 * ee / A11) = 0 := by
  have hder : HasDerivAt (fun ez ↦ (A11 + A12) * ee ^ 2 + 2 * A12 * ee * ez + A11 * ez ^ 2 / 2) _ ((-2) * A12 * ee / A11) :=
    (((hasDerivAt_id' _).const_mul (2 * A12 * ee)).const_add ((A11 + A12) * ee ^ 2)).fun_add ((((hasDerivAt_id' _).fun_pow 2).const_mul A11).div_const 2)
  rw [hder.deriv]
  grind

/-- With the normal elastic strain −2·A12·ee/A11, the elastic energy density equals the biaxial modulus A11 + A12 − 2·A12²/A11 times ee². -/
theorem energy_density_eq_biaxial_modulus_mul_sq (A11 A12 ee : ℝ) (hA11 : 0 < A11) (hA12 : 0 < A12) (hee : 0 < ee) :
    (A11 + A12) * ee ^ 2 + 2 * A12 * ee * ((-2) * A12 * ee / A11) + A11 * ((-2) * A12 * ee / A11) ^ 2 / 2 = (A11 + A12 - 2 * A12 ^ 2 / A11) * ee ^ 2 := by
  field_simp
  ring

/-- The normal strain along x, ∂u_x/∂x, equals the stress-free strain al + be·z. -/
theorem normal_strain_x_eq_stress_free_strain (z x al be : ℝ) (hz : 0 < z) (hx : 0 < x) (hal : 0 < al) (hbe : 0 < be) :
    deriv (fun x ↦ x * (al + be * z)) x = al + be * z := by
  have hder : HasDerivAt (fun x ↦ x * (al + be * z)) _ x :=
    (hasDerivAt_id' _).mul_const (al + be * z)
  rw [hder.deriv]
  ring

/-- The normal strain along y, ∂u_y/∂y, equals the stress-free strain al + be·z. -/
theorem normal_strain_y_eq_stress_free_strain (z y al be : ℝ) (hz : 0 < z) (hy : 0 < y) (hal : 0 < al) (hbe : 0 < be) :
    deriv (fun y ↦ y * (al + be * z)) y = al + be * z := by
  have hder : HasDerivAt (fun y ↦ y * (al + be * z)) _ y :=
    (hasDerivAt_id' _).mul_const (al + be * z)
  rw [hder.deriv]
  ring

/-- The shear strain in the xz plane vanishes: ∂u_x/∂z + ∂u_z/∂x = 0. -/
theorem shear_strain_xz_eq_zero (z x y al be : ℝ) (hz : 0 < z) (hx : 0 < x) (hy : 0 < y) (hal : 0 < al) (hbe : 0 < be) :
    deriv (fun z ↦ x * (al + be * z)) z + deriv (fun x ↦ al * z + be * (z ^ 2 - x ^ 2 - y ^ 2) / 2) x = 0 := by
  have hder1 : HasDerivAt (fun z ↦ x * (al + be * z)) _ z :=
    (((hasDerivAt_id' _).const_mul be).const_add al).const_mul x
  have hder2 : HasDerivAt (fun x ↦ al * z + be * (z ^ 2 - x ^ 2 - y ^ 2) / 2) _ x :=
    ((((((hasDerivAt_id' _).fun_pow 2).const_sub (z ^ 2)).sub_const (y ^ 2)).const_mul be).div_const 2).const_add (al * z)
  rw [hder1.deriv, hder2.deriv]
  ring

/-- The shear strain in the yz plane vanishes: ∂u_y/∂z + ∂u_z/∂y = 0. -/
theorem shear_strain_yz_eq_zero (z x y al be : ℝ) (hz : 0 < z) (hx : 0 < x) (hy : 0 < y) (hal : 0 < al) (hbe : 0 < be) :
    deriv (fun z ↦ y * (al + be * z)) z + deriv (fun y ↦ al * z + be * (z ^ 2 - x ^ 2 - y ^ 2) / 2) y = 0 := by
  have hder1 : HasDerivAt (fun z ↦ y * (al + be * z)) _ z :=
    (((hasDerivAt_id' _).const_mul be).const_add al).const_mul y
  have hder2 : HasDerivAt (fun y ↦ al * z + be * (z ^ 2 - x ^ 2 - y ^ 2) / 2) _ y :=
    (((((hasDerivAt_id' _).fun_pow 2).const_sub (z ^ 2 - x ^ 2)).const_mul be).div_const 2).const_add (al * z)
  rw [hder1.deriv, hder2.deriv]
  ring

end ElasticEnergyAndStressFreeBending
